import Mathlib

/-!
# Electrostatic energy of a ferroelectric–dielectric bilayer between connected metals

A dielectric layer of thickness a1 and a ferroelectric layer of thickness b1 lie between two ideal metals connected at zero voltage. There is no free charge in the layers or at their interface. The ferroelectric has the fixed spontaneous polarisation p, normal to the layers and pointing away from the dielectric, and both layers respond linearly. e0 is the vacuum permittivity; ed and ef are the relative permittivities of the dielectric and the ferroelectric. D is the electric displacement along p, equal to the charge per area on the metal next to the dielectric. The energy per area, apart from a constant, is a1·D²/(2·e0·ed) + b1·(D − p)²/(2·e0·ef). Dst is the displacement at which this energy is stationary, and Vs is the potential drop across the dielectric at D = Dst.
-/

open Real

namespace ElectrostaticEnergyOfAFerroelectricDielectric

/-- The derivative of the energy per area with respect to the displacement D equals D − Dst times the constant a1/(e0·ed) + b1/(e0·ef). -/
theorem deriv_energy_proportional_to_displacement_from_stationary (p a1 b1 e0 ed ef D Dst : ℝ) (hp : 0 < p) (ha1 : 0 < a1) (hb1 : 0 < b1) (he0 : 0 < e0)
    (hed : 0 < ed) (hef : 0 < ef) (hD : 0 < D)
    (eDst : Dst = p * ed * b1 / (ed * b1 + ef * a1)) :
    deriv (fun D ↦ a1 * D ^ 2 / (2 * e0 * ed) + b1 * (D - p) ^ 2 / (2 * e0 * ef)) D = (a1 / (e0 * ed) + b1 / (e0 * ef)) * (D - Dst) := by
  subst eDst
  have hder : HasDerivAt (fun D ↦ a1 * D ^ 2 / (2 * e0 * ed) + b1 * (D - p) ^ 2 / (2 * e0 * ef)) _ D :=
    ((((hasDerivAt_id' _).fun_pow 2).const_mul a1).div_const (2 * e0 * ed)).fun_add (((((hasDerivAt_id' _).sub_const p).fun_pow 2).const_mul b1).div_const (2 * e0 * ef))
  rw [hder.deriv]
  field_simp
  ring

/-- At the displacement Dst, the energy per area equals half the product of the spontaneous polarisation p and the potential drop Vs across the dielectric. -/
theorem energy_at_stationary_displacement_eq_half_polarisation_mul_potential (p a1 b1 e0 ed ef Dst Vs : ℝ) (hp : 0 < p) (ha1 : 0 < a1) (hb1 : 0 < b1) (he0 : 0 < e0)
    (hed : 0 < ed) (hef : 0 < ef) (eDst : Dst = p * ed * b1 / (ed * b1 + ef * a1))
    (eVs : Vs = p * a1 * b1 / (e0 * (ed * b1 + ef * a1))) :
    a1 * Dst ^ 2 / (2 * e0 * ed) + b1 * (Dst - p) ^ 2 / (2 * e0 * ef) = p * Vs / 2 := by
  subst eVs eDst
  field_simp
  ring

end ElectrostaticEnergyOfAFerroelectricDielectric
